import Mathlib

/-!
# Diffusion-limited growth of a whisker from a compressed metal layer

A whisker of radius a and length Ls grows from a compressed layer of thickness ss, sealed on both faces. Atoms of volume Om diffuse steadily with constant coefficient Ds at thermal energy kT; compression p raises their chemical potential by Om·p. At distance r from the axis, p = sg·ln(r/a)/ln(Rs/a), where sg is the compression maintained at the outer radius Rs. The outward atom flux density is js, the number of atoms flowing inward per unit time is Qs, and the diffusion-limited growth rate is vs.

In variants, gam is the whisker's surface free energy per area, and v2s is the growth rate when attachment requires v2s = bet × root compression. For comparison, vslab is the growth rate through a slab of thickness cs·Ls, with cs constant, across which the compression rises linearly with position zs from 0 to sg.
-/

open Real

namespace DiffusionLimitedGrowthOfAWhisker

/-- The logarithmic compression profile is zero at the whisker root, r = a. -/
theorem compression_vanishes_at_root (a sg Rs : ℝ) (ha : 0 < a) (hsg : 0 < sg) (hRs : 0 < Rs) (hne : log (Rs / a) ≠ 0) :
    sg * log (a / a) / log (Rs / a) = 0 := by
  norm_num

/-- The logarithmic compression profile takes the value sg at the outer radius, r = Rs. -/
theorem compression_at_outer_radius (a sg Rs : ℝ) (ha : 0 < a) (hsg : 0 < sg) (hRs : 0 < Rs) (hne : log (Rs / a) ≠ 0) :
    sg * log (Rs / a) / log (Rs / a) = sg := by
  field_simp

/-- The radial gradient of the logarithmic compression profile is sg/(r·ln(Rs/a)). -/
theorem compression_gradient_inverse_in_radius (r a sg Rs : ℝ) (hr : 0 < r) (ha : 0 < a) (hsg : 0 < sg) (hRs : 0 < Rs)
    (hne : log (Rs / a) ≠ 0) (hne1 : r * log (Rs / a) ≠ 0) :
    deriv (fun r ↦ sg * log (r / a) / log (Rs / a)) r = sg / (r * log (Rs / a)) := by
  have hder : HasDerivAt (fun r ↦ sg * log (r / a) / log (Rs / a)) _ r :=
    ((((hasDerivAt_id' _).div_const a).log (by positivity)).const_mul sg).div_const (log (Rs / a))
  rw [hder.deriv]
  field_simp

/-- With the flux js equal to −Ds/(Om·kT) times the chemical potential gradient of the logarithmic profile, the inward flow through a cylinder of any radius r and height ss is Qs = 2π·ss·Ds·sg/(kT·ln(Rs/a)). -/
theorem inward_atom_flow_same_at_every_radius (r a ss Ds Om kT sg Rs Qs js : ℝ) (hr : 0 < r) (ha : 0 < a) (hss : 0 < ss) (hDs : 0 < Ds)
    (hOm : 0 < Om) (hkT : 0 < kT) (hsg : 0 < sg) (hRs : 0 < Rs) (hne : kT * log (Rs / a) ≠ 0)
    (hne1 : log (Rs / a) ≠ 0) (eQs : Qs = 2 * π * ss * Ds * sg / (kT * log (Rs / a)))
    (ejs : js = (-(Ds / (Om * kT))) * deriv (fun r ↦ Om * (sg * log (r / a) / log (Rs / a))) r) :
    (-2) * π * r * ss * js = Qs := by
  subst ejs eQs
  have hder : HasDerivAt (fun r ↦ Om * (sg * log (r / a) / log (Rs / a))) _ r :=
    (((((hasDerivAt_id' _).div_const a).log (by positivity)).const_mul sg).div_const (log (Rs / a))).const_mul Om
  rw [hder.deriv]
  field_simp

/-- The volume Om·Qs delivered per unit time, divided by the whisker's cross-section πa², equals the growth rate vs = 2·ss·Ds·Om·sg/(kT·a²·ln(Rs/a)). -/
theorem growth_rate_from_volume_balance (a ss Ds Om kT sg Rs Qs vs : ℝ) (ha : 0 < a) (hss : 0 < ss) (hDs : 0 < Ds) (hOm : 0 < Om)
    (hkT : 0 < kT) (hsg : 0 < sg) (hRs : 0 < Rs) (hne : kT * log (Rs / a) ≠ 0)
    (hne1 : kT * a ^ 2 * log (Rs / a) ≠ 0)
    (eQs : Qs = 2 * π * ss * Ds * sg / (kT * log (Rs / a)))
    (evs : vs = 2 * ss * Ds * Om * sg / (kT * a ^ 2 * log (Rs / a))) :
    Om * Qs / (π * a ^ 2) = vs := by
  subst evs eQs
  field_simp

/-- The inward flux density at r = a, multiplied by the atomic volume and by the ratio 2·ss/a of the root's side area to its cross-section, equals the growth rate vs. -/
theorem growth_rate_from_flux_at_root (a ss Ds Om kT sg Rs vs : ℝ) (ha : 0 < a) (hss : 0 < ss) (hDs : 0 < Ds) (hOm : 0 < Om)
    (hkT : 0 < kT) (hsg : 0 < sg) (hRs : 0 < Rs) (hne : kT * a ^ 2 * log (Rs / a) ≠ 0)
    (hne1 : log (Rs / a) ≠ 0)
    (evs : vs = 2 * ss * Ds * Om * sg / (kT * a ^ 2 * log (Rs / a))) :
    (-(2 * ss / a)) * Om * ((-(Ds / (Om * kT))) * deriv (fun r ↦ Om * (sg * log (r / a) / log (Rs / a))) a) = vs := by
  subst evs
  have hder : HasDerivAt (fun r ↦ Om * (sg * log (r / a) / log (Rs / a))) _ a :=
    (((((hasDerivAt_id' _).div_const a).log (by positivity)).const_mul sg).div_const (log (Rs / a))).const_mul Om
  rw [hder.deriv]
  field_simp

/-- For diffusion across a slab of thickness cs·Ls, the rate of change of Ls², written as d(Ls²)/dLs times vslab, is 2·Om·Ds·sg/(kT·cs), which does not depend on Ls. -/
theorem slab_squared_length_rate_independent_of_length (Ds Om kT sg Ls zs cs vslab : ℝ) (hDs : 0 < Ds) (hOm : 0 < Om) (hkT : 0 < kT)
    (hsg : 0 < sg) (hLs : 0 < Ls) (hzs : 0 < zs) (hcs : 0 < cs)
    (evslab : vslab = Om * (Ds / kT) * deriv (fun zs ↦ sg * zs / (cs * Ls)) zs) :
    deriv (fun Ls ↦ Ls ^ 2) Ls * vslab = 2 * Om * Ds * sg / (kT * cs) := by
  subst evslab
  have hder1 : HasDerivAt (fun Ls ↦ Ls ^ 2) _ Ls :=
    (hasDerivAt_id' _).fun_pow 2
  have hder2 : HasDerivAt (fun zs ↦ sg * zs / (cs * Ls)) _ zs :=
    ((hasDerivAt_id' _).const_mul sg).div_const (cs * Ls)
  rw [hder1.deriv, hder2.deriv]
  field_simp
  ring

/-- With the other parameters fixed, the logarithmic derivative (a/vs)·∂vs/∂a of the growth rate with respect to the whisker radius is −2 + 1/ln(Rs/a). -/
theorem log_derivative_of_growth_rate_in_whisker_radius (a ss Ds Om kT sg Rs vs : ℝ) (ha : 0 < a) (hss : 0 < ss) (hDs : 0 < Ds) (hOm : 0 < Om)
    (hkT : 0 < kT) (hsg : 0 < sg) (hRs : 0 < Rs) (hne : kT * a ^ 2 * log (Rs / a) ≠ 0)
    (hne1 : vs ≠ 0) (hne2 : log (Rs / a) ≠ 0)
    (evs : vs = 2 * ss * Ds * Om * sg / (kT * a ^ 2 * log (Rs / a))) :
    a * deriv (fun a ↦ 2 * ss * Ds * Om * sg / (kT * a ^ 2 * log (Rs / a))) a / vs = (-2) + 1 / log (Rs / a) := by
  subst evs
  have hder : HasDerivAt (fun a ↦ 2 * ss * Ds * Om * sg / (kT * a ^ 2 * log (Rs / a))) _ a :=
    (hasDerivAt_const _ (2 * ss * Ds * Om * sg)).fun_div ((((hasDerivAt_id' _).fun_pow 2).const_mul kT).fun_mul (((hasDerivAt_const _ Rs).fun_div (hasDerivAt_id' _) (by positivity)).log (by positivity))) hne
  rw [hder.deriv]
  field_simp
  ring

/-- The side-surface free energy added per unit length of whisker, divided by the number of atoms added per unit length, is 2·gam·Om/a. -/
theorem surface_energy_per_added_atom (a Om gam Ls : ℝ) (ha : 0 < a) (hOm : 0 < Om) (hgam : 0 < gam) (hLs : 0 < Ls)
    (hne : deriv (fun Ls ↦ π * a ^ 2 * Ls / Om) Ls ≠ 0) :
    deriv (fun Ls ↦ 2 * π * a * Ls * gam) Ls / deriv (fun Ls ↦ π * a ^ 2 * Ls / Om) Ls = 2 * gam * Om / a := by
  have hder1 : HasDerivAt (fun Ls ↦ 2 * π * a * Ls * gam) _ Ls :=
    ((hasDerivAt_id' _).const_mul (2 * π * a)).mul_const gam
  have hder2 : HasDerivAt (fun Ls ↦ π * a ^ 2 * Ls / Om) _ Ls :=
    ((hasDerivAt_id' _).const_mul (π * a ^ 2)).div_const Om
  rw [hder1.deriv, hder2.deriv]
  field_simp

/-- For the logarithmic profile running from 2·gam/a at the root to sg at Rs, the inward volume flow at any radius r, divided by πa², gives the growth rate vs·(1 − 2·gam/(a·sg)). -/
theorem growth_rate_reduced_by_surface_energy (r a ss Ds Om kT sg gam Rs vs : ℝ) (hr : 0 < r) (ha : 0 < a) (hss : 0 < ss)
    (hDs : 0 < Ds) (hOm : 0 < Om) (hkT : 0 < kT) (hsg : 0 < sg) (hgam : 0 < gam)
    (hRs : 0 < Rs) (hne : kT * a ^ 2 * log (Rs / a) ≠ 0) (hne1 : log (Rs / a) ≠ 0)
    (evs : vs = 2 * ss * Ds * Om * sg / (kT * a ^ 2 * log (Rs / a))) :
    Om * (2 * π * ss * Ds / kT) * r * deriv (fun r ↦ 2 * gam / a + (sg - 2 * gam / a) * log (r / a) / log (Rs / a)) r / (π * a ^ 2) = vs * (1 - 2 * gam / (a * sg)) := by
  subst evs
  have hder : HasDerivAt (fun r ↦ 2 * gam / a + (sg - 2 * gam / a) * log (r / a) / log (Rs / a)) _ r :=
    (((((hasDerivAt_id' _).div_const a).log (by positivity)).const_mul (sg - 2 * gam / a)).div_const (log (Rs / a))).const_add (2 * gam / a)
  rw [hder.deriv]
  field_simp

/-- When diffusion and linear attachment act in series, so that 1/v2s = 1/vs + 1/(bet·sg), the root compression v2s/bet is the fraction vs/(vs + bet·sg) of the outer compression sg. -/
theorem root_compression_fraction_with_linear_attachment (a ss Ds Om kT sg bet Rs vs v2s : ℝ) (ha : 0 < a) (hss : 0 < ss) (hDs : 0 < Ds)
    (hOm : 0 < Om) (hkT : 0 < kT) (hsg : 0 < sg) (hbet : 0 < bet) (hRs : 0 < Rs)
    (hne : kT * a ^ 2 * log (Rs / a) ≠ 0) (hne1 : 1 / vs + 1 / (bet * sg) ≠ 0)
    (hne2 : vs ≠ 0) (hne3 : vs + bet * sg ≠ 0)
    (evs : vs = 2 * ss * Ds * Om * sg / (kT * a ^ 2 * log (Rs / a)))
    (ev2s : v2s = 1 / (1 / vs + 1 / (bet * sg))) :
    v2s / (bet * sg) = vs / (vs + bet * sg) := by
  subst ev2s evs
  grind

end DiffusionLimitedGrowthOfAWhisker
